import Mathlib

/-!
# Solid nitrogen in compressed hydrogen: partial molar volume and pressure dependence of the solubility

Hydrogen (1) is in equilibrium with pure, incompressible solid nitrogen (2) of molar volume vs, at total pressure p and fixed temperature; rt is the product RT. The gas holds amounts n1 and n2 and obeys the truncated virial equation V = (n1 + n2)·(rt/p + B), where B = y₁²·b11 + 2·y₁·y₂·b12 + y₂²·b22. Here y₁ and y₂ are the mole fractions, and b11, b12, b22 are the second virial coefficients for H₂–H₂, H₂–N₂ and N₂–N₂. The partial molar volume of nitrogen is ∂V/∂n2 at constant temperature, p and n1.

For dilute nitrogen, an ideal saturated vapour and a sublimation pressure Psub negligible beside p, equal fugacities give the enhancement factor E = y₂·p/Psub through ln E = (vs − 2·b12 + b11)·p/rt. Thus ln y₂ equals (vs − 2·b12 + b11)·p/rt − ln p plus the constant ln Psub.
-/

open Real

namespace SolidNitrogenInCompressedHydrogenPartial

/-- For positive amounts, virial coefficients, p and rt, the partial molar volume of nitrogen in the gas is ∂V/∂n2 = rt/p + 2·(y₁·b12 + y₂·b22) − B. -/
theorem partial_molar_volume_of_nitrogen (n1 n2 b11 b12 b22 p rt : ℝ) (hn1 : 0 < n1) (hn2 : 0 < n2) (hb11 : 0 < b11)
    (hb12 : 0 < b12) (hb22 : 0 < b22) (hp : 0 < p) (hrt : 0 < rt) :
    deriv (fun n2 ↦ (n1 + n2) * rt / p + (n1 ^ 2 * b11 + 2 * n1 * n2 * b12 + n2 ^ 2 * b22) / (n1 + n2)) n2 = rt / p + 2 * (n1 * b12 + n2 * b22) / (n1 + n2) - (n1 ^ 2 * b11 + 2 * n1 * n2 * b12 + n2 ^ 2 * b22) / (n1 + n2) ^ 2 := by
  have hder : HasDerivAt (fun n2 ↦ (n1 + n2) * rt / p + (n1 ^ 2 * b11 + 2 * n1 * n2 * b12 + n2 ^ 2 * b22) / (n1 + n2)) _ n2 :=
    ((((hasDerivAt_id' _).const_add n1).mul_const rt).div_const p).fun_add ((((((hasDerivAt_id' _).const_mul (2 * n1)).mul_const b12).const_add (n1 ^ 2 * b11)).fun_add (((hasDerivAt_id' _).fun_pow 2).mul_const b22)).fun_div ((hasDerivAt_id' _).const_add n1) (by positivity))
  rw [hder.deriv]
  field_simp
  ring

/-- For positive n1, virial coefficients, p and rt, the partial molar volume of nitrogen at infinite dilution, ∂V/∂n2 at n2 = 0, is rt/p + 2·b12 − b11. -/
theorem partial_molar_volume_at_infinite_dilution (n1 b11 b12 b22 p rt : ℝ) (hn1 : 0 < n1) (hb11 : 0 < b11) (hb12 : 0 < b12)
    (hb22 : 0 < b22) (hp : 0 < p) (hrt : 0 < rt) (hne : n1 + 0 ≠ 0) :
    deriv (fun n2 ↦ (n1 + n2) * rt / p + (n1 ^ 2 * b11 + 2 * n1 * n2 * b12 + n2 ^ 2 * b22) / (n1 + n2)) 0 = rt / p + 2 * b12 - b11 := by
  have hder : HasDerivAt (fun n2 ↦ (n1 + n2) * rt / p + (n1 ^ 2 * b11 + 2 * n1 * n2 * b12 + n2 ^ 2 * b22) / (n1 + n2)) _ 0 :=
    ((((hasDerivAt_id' _).const_add n1).mul_const rt).div_const p).fun_add ((((((hasDerivAt_id' _).const_mul (2 * n1)).mul_const b12).const_add (n1 ^ 2 * b11)).fun_add (((hasDerivAt_id' _).fun_pow 2).mul_const b22)).fun_div ((hasDerivAt_id' _).const_add n1) (by positivity))
  rw [hder.deriv]
  field_simp
  ring

/-- For positive b11, b12, vs, p and rt, the derivative with respect to p of (vs − 2·b12 + b11)·p/rt − ln p, the pressure-dependent part of ln y₂, is (vs − (rt/p + 2·b12 − b11))/rt. This is the molar volume of the solid minus the partial molar volume of nitrogen at infinite dilution, all divided by rt. -/
theorem log_solubility_slope_eq_volume_difference_over_rt (b11 b12 p rt vs : ℝ) (hb11 : 0 < b11) (hb12 : 0 < b12) (hp : 0 < p) (hrt : 0 < rt)
    (hvs : 0 < vs) :
    deriv (fun p ↦ (vs - 2 * b12 + b11) * p / rt - log p) p = (vs - (rt / p + 2 * b12 - b11)) / rt := by
  have hder : HasDerivAt (fun p ↦ (vs - 2 * b12 + b11) * p / rt - log p) _ p :=
    (((hasDerivAt_id' _).const_mul (vs - 2 * b12 + b11)).div_const rt).fun_sub ((hasDerivAt_id' _).log (by positivity))
  rw [hder.deriv]
  field_simp
  ring

end SolidNitrogenInCompressedHydrogenPartial
